import Mathlib

/-!
# Electron transfer between cool and hot valleys in diamond

The conduction band of diamond is modelled by six equivalent valleys on the cubic axes. With the field along [100], the two valleys on the field axis are cool and the other four are hot, each group at a fixed electron temperature. Electrons are nondegenerate and change axis by absorbing or emitting an f-type phonon. The mean transfer rate per electron into one given valley on another axis is a from a cool valley and b from a hot valley. The total electron population of all six valleys is nt, which is constant. The two cool valleys together hold n0 electrons at time zero and nc at time t; ninf = nt·b/(b + 2a) is their stationary population.
-/

open Real

namespace ElectronTransferBetweenCoolAndHot

/-- The total rate per electron from a hot valley into the two cool ones, divided by the total rate per electron from a cool valley into the four hot ones, is b/(2a). -/
theorem hot_to_cool_rate_div_cool_to_hot_rate (a b : ℝ) (ha : 0 < a) (hb : 0 < b) :
    (b + b) / (a + a + a + a) = b / (2 * a) := by
  ring

/-- If the cool-valley population goes from n0 towards ninf with the deviation decaying as exp(−(4a + 2b)t), its time derivative is the gain 2b(nt − nc) from the hot valleys minus the loss 4a·nc to them. -/
theorem exponential_relaxation_satisfies_rate_equation (a b t nt n0 ninf nc : ℝ) (ha : 0 < a) (hb : 0 < b) (ht : 0 < t) (hnt : 0 < nt)
    (hn0 : 0 < n0) (eninf : ninf = nt * b / (b + 2 * a))
    (enc : nc = ninf + (n0 - ninf) * exp ((-(4 * a + 2 * b)) * t)) :
    deriv (fun t ↦ nt * b / (b + 2 * a) + (n0 - nt * b / (b + 2 * a)) * exp ((-(4 * a + 2 * b)) * t)) t = 2 * b * (nt - nc) - 4 * a * nc := by
  subst enc eninf
  have hder : HasDerivAt (fun t ↦ nt * b / (b + 2 * a) + (n0 - nt * b / (b + 2 * a)) * exp ((-(4 * a + 2 * b)) * t)) _ t :=
    (((hasDerivAt_id' _).const_mul (-(4 * a + 2 * b))).exp.const_mul (n0 - nt * b / (b + 2 * a))).const_add (nt * b / (b + 2 * a))
  rw [hder.deriv]
  field_simp
  ring

end ElectronTransferBetweenCoolAndHot
